import Mathlib

/-!
# Gain and noise of a low-biased Mach–Zehnder link

Light of fixed mean power passes through a high-extinction Mach–Zehnder modulator to a photodiode. The mean photocurrent is Jq(1 − cos(phi + πv/Vp)), with Jq its quadrature value, phi the bias phase from the null, v the drive voltage and Vp the half-wave voltage. Rr is the resistance of both the load and the matched drive source.

With u = 1 − cos phi, the small-signal power gain relative to quadrature is u(2 − u). The output current noise density is a + bu + cu², where a, b, c are the densities of the uncorrelated thermal, shot and intensity noises at quadrature.

The photon number entering the modulator in a counting window has mean mph and variance mph + eps·mph², so eps is the relative variance in excess of Poisson. Each photon independently yields a photoelectron with probability p.
-/

open Real

namespace GainAndNoiseOfALow

/-- The small-signal link gain, which is the squared slope of the mean photocurrent with respect to the drive voltage at v = 0 times Rr², equals (π·Jq·Rr/Vp)² sin²(phi). -/
theorem link_gain_eq_quadrature_gain_mul_sin_sq (phi Jq Vp Rr : ℝ) (hphi : 0 < phi) (hJq : 0 < Jq) (hVp : 0 < Vp) (hRr : 0 < Rr) :
    (deriv (fun v ↦ Jq * (1 - cos (phi + π * v / Vp))) 0) ^ 2 * Rr ^ 2 = (π * Jq * Rr / Vp) ^ 2 * (sin phi) ^ 2 := by
  have hder : HasDerivAt (fun v ↦ Jq * (1 - cos (phi + π * v / Vp))) _ 0 :=
    (((((hasDerivAt_id' _).const_mul π).div_const Vp).const_add phi).cos.const_sub 1).const_mul Jq
  rw [hder.deriv]
  ring

/-- For positive a, b, c and u with u ≠ 2, the derivative of the noise-to-gain ratio (a + bu + cu²)/(u(2 − u)) with respect to u is ((b + 2c)u² + 2au − 2a)/(u²(2 − u)²). -/
theorem deriv_noise_to_gain_ratio (a b c u : ℝ) (ha : 0 < a) (hb : 0 < b) (hc : 0 < c) (hu : 0 < u) (hne : u * (2 - u) ≠ 0)
    (hne1 : u ^ 2 * (2 - u) ^ 2 ≠ 0) :
    deriv (fun u ↦ (a + b * u + c * u ^ 2) / (u * (2 - u))) u = ((b + 2 * c) * u ^ 2 + 2 * a * u - 2 * a) / (u ^ 2 * (2 - u) ^ 2) := by
  have hder : HasDerivAt (fun u ↦ (a + b * u + c * u ^ 2) / (u * (2 - u))) _ u :=
    ((((hasDerivAt_id' _).const_mul b).const_add a).fun_add (((hasDerivAt_id' _).fun_pow 2).const_mul c)).fun_div ((hasDerivAt_id' _).fun_mul ((hasDerivAt_id' _).const_sub 2)) hne
  rw [hder.deriv]
  ring

/-- The two contributions to the variance of the photoelectron count, the binomial partition term p(1 − p)·mph and the transmitted photon-number term p²(mph + eps·mph²), add up to the shot noise term p·mph plus the excess noise term eps·(p·mph)². -/
theorem partition_plus_transmitted_variance_eq_shot_plus_excess (mph eps p : ℝ) (hmph : 0 < mph) (heps : 0 < eps) (hp : 0 < p) :
    p * (1 - p) * mph + p ^ 2 * (mph + eps * mph ^ 2) = p * mph + eps * (p * mph) ^ 2 := by
  ring

end GainAndNoiseOfALow
